import Mathlib

/-!
# Filler settling in a curing resin

Equal spheres settle vertically in a Newtonian resin whose viscosity grows exponentially as it cures, without inertia, diffusion or net volume flux. The compound, uniform at first, forms three layers: clear resin on top, suspension at the initial filler fraction, and sediment at rest.

r is the radius of a sphere, D its density minus that of the resin, G the gravitational acceleration and M the viscosity of the resin. p is the initial volume fraction of filler, and q is the filler fraction of the sediment minus p, so the sediment has the fraction p + q. U is the initial settling speed in the suspension relative to the mould, T the time constant of the viscosity growth and x the time since settling began; the settling speed at time x is U·exp(−x/T). L is the thickness of the whole compound and d that of the clear layer.
-/

open Real

namespace FillerSettlingInACuringResin

/-- At the speed 2·D·G·r²/(9·M), the Stokes drag on a sphere equals its weight less buoyancy. -/
theorem stokes_drag_eq_weight_less_buoyancy (r D G M : ℝ) (hr : 0 < r) (hD : 0 < D) (hG : 0 < G) (hM : 0 < M) :
    4 * π * r ^ 3 * D * G / 3 = 6 * π * M * r * (2 * D * G * r ^ 2 / (9 * M)) := by
  field_simp
  ring

/-- If the sediment thickness at time x is (p/q)·U·T·(1 − exp(−x/T)), the sediment gains filler at the same rate as its rising surface collects it from the suspension. -/
theorem sediment_growth_satisfies_filler_balance (T q U x p : ℝ) (hT : 0 < T) (hq : 0 < q) (hU : 0 < U) (hx : 0 < x) (hp : 0 < p) :
    (p + q) * deriv (fun x ↦ p / q * U * T * (1 - exp ((-x) / T))) x = p * (U * exp ((-x) / T) + deriv (fun x ↦ p / q * U * T * (1 - exp ((-x) / T))) x) := by
  have hder : HasDerivAt (fun x ↦ p / q * U * T * (1 - exp ((-x) / T))) _ x :=
    (((hasDerivAt_id' _).fun_neg.div_const T).exp.const_sub 1).const_mul (p / q * U * T)
  rw [hder.deriv]
  field_simp
  ring

/-- With a clear layer of thickness d and a sediment of thickness p·d/q, the suspension and the sediment together hold as much filler per unit area as the initial compound. -/
theorem filler_in_layers_eq_initial_filler (q L d p : ℝ) (hq : 0 < q) (hL : 0 < L) (hd : 0 < d) (hp : 0 < p) :
    p * (L - d - p * d / q) + (p + q) * p * d / q = p * L := by
  field_simp
  ring

end FillerSettlingInACuringResin
